import Mathlib

/-!
# Gap states of a semiconductor under a metal with a Lorentzian dip in its density of states

A semiconductor band with uniformly distributed levels ε couples, through a constant matrix element t, to a metal with density of states ρ(E) = ρ₁−(ρ₁−ρ₀)·ws²/(E²+ws²), where 0<ρ₀<ρ₁ and ws is the dip's half-width. Electrons are independent, temperature is zero, and energies are measured from the Fermi level. Levels acquire the full width g = 2π|t|²ρ(E) and the shift Λ(E) = −ls·ws²·E/(E²+ws²), with ls = π|t|²(ρ₁−ρ₀)/ws.

Here es is the energy E, ec the band edge of the coupled system, d = ec−E the depth below it, x = ε+Λ(E)−E the detuning, et = [Λ(E)−Λ(ec)]/d the relative correction to the depth, and y = −E/ws. The symbol us is a positive energy divided by ws (ec/ws in the charge response). In the dip asymmetry s is an energy distance divided by ws; in the weak-coupling slope it is a factor scaling |t|².
-/

open Real

namespace GapStatesOfASemiconductorUnder

/-- For positive detuning x and width g, the derivative of arctan(2x/g)/π with respect to x is the Lorentzian spectral function of a level, (g/2)/[π(x² + g²/4)]. -/
theorem arctan_derivative_is_lorentzian (x g : ℝ) (hx : 0 < x) (hg : 0 < g) :
    deriv (fun x ↦ arctan (2 * x / g) / π) x = g / 2 / (π * (x ^ 2 + g ^ 2 / 4)) := by
  have hder : HasDerivAt (fun x ↦ arctan (2 * x / g) / π) _ x :=
    (((hasDerivAt_id' _).const_mul 2).div_const g).arctan.div_const π
  rw [hder.deriv]
  field_simp
  ring

/-- For positive us and s, the Lorentzian profile of the dip at us + s minus its value at us − s, divided by s, equals the negative quantity −4·us/[(1 + (us + s)²)(1 + (us − s)²)]. -/
theorem dip_asymmetry_about_positive_energy (us s : ℝ) (hus : 0 < us) (hs : 0 < s) (hne : 1 + (us - s) ^ 2 ≠ 0)
    (hne1 : (1 + (us + s) ^ 2) * (1 + (us - s) ^ 2) ≠ 0) :
    (1 / (1 + (us + s) ^ 2) - 1 / (1 + (us - s) ^ 2)) / s = (-4) * us / ((1 + (us + s) ^ 2) * (1 + (us - s) ^ 2)) := by
  field_simp
  ring

/-- The level shift at the energy es minus the shift at the band edge ec equals the depth ec − es times ls·ws²(ws² − es·ec)/[(ws² + es²)(ws² + ec²)]. -/
theorem shift_difference_factors_through_depth (ws ls ec es : ℝ) (hws : 0 < ws) (hls : 0 < ls) (hec : 0 < ec)
    (hne : es ^ 2 + ws ^ 2 ≠ 0) (hne1 : (ws ^ 2 + es ^ 2) * (ws ^ 2 + ec ^ 2) ≠ 0) :
    (-ls) * ws ^ 2 * es / (es ^ 2 + ws ^ 2) + ls * ws ^ 2 * ec / (ec ^ 2 + ws ^ 2) = (ec - es) * ls * ws ^ 2 * (ws ^ 2 - es * ec) / ((ws ^ 2 + es ^ 2) * (ws ^ 2 + ec ^ 2)) := by
  field_simp
  ring

/-- The denominator (ws² + es²)(ws² + ec²) of the relative correction to the depth is the sum of the squares of ws² − es·ec and ws·(es + ec). -/
theorem depth_correction_denominator_is_sum_of_squares (ws ec es : ℝ) (hws : 0 < ws) (hec : 0 < ec) :
    (ws ^ 2 + es ^ 2) * (ws ^ 2 + ec ^ 2) = (ws ^ 2 - es * ec) ^ 2 + ws ^ 2 * (es + ec) ^ 2 := by
  ring

/-- With the width g and the correction et both scaled by s at fixed depth d, all three positive, the gap-state density relative to the band's density is arctan[s·g/(2d(1 + s·et))]/π. Its derivative with respect to s at s = 0 is g/(2πd), independent of et. -/
theorem gap_density_slope_at_zero_coupling (d g et : ℝ) (hd : 0 < d) (hg : 0 < g) (het : 0 < et) (hne : 2 * d * (1 + 0 * et) ≠ 0) :
    deriv (fun s ↦ arctan (s * g / (2 * d * (1 + s * et))) / π) 0 = g / (2 * π * d) := by
  have hder : HasDerivAt (fun s ↦ arctan (s * g / (2 * d * (1 + s * et))) / π) _ 0 :=
    (((hasDerivAt_id' _).mul_const g).fun_div ((((hasDerivAt_id' _).mul_const et).const_add 1).const_mul (2 * d)) (by positivity)).arctan.div_const π
  rw [hder.deriv]
  field_simp
  ring

/-- For positive y and us, the integrand y²/[(1 + y²)(y + us)²], which enters the sheet's charge response to a lowering of the band at first order in |t|², splits into the stated partial fractions with denominators (y + us)², 1 + y² and y + us. -/
theorem charge_response_integrand_partial_fractions (y us : ℝ) (hy : 0 < y) (hus : 0 < us) :
    y ^ 2 / ((1 + y ^ 2) * (y + us) ^ 2) = us ^ 2 / ((1 + us ^ 2) * (y + us) ^ 2) + ((2 * us * y + 1 - us ^ 2) / (1 + y ^ 2) - 2 * us / (y + us)) / (1 + us ^ 2) ^ 2 := by
  field_simp
  ring

end GapStatesOfASemiconductorUnder
